import Mathlib

/-!
# Relaxation of deuterium coverage on Si(100) after a step in SiD₄ flow

Si(100) grows from SiD₄ at constant temperature. The coverage x counts adsorbed D atoms per site. Adsorption needs two free sites (randomly distributed) and leaves four D atoms. Desorption is first order, with rate constant k counting D atoms; readsorption is neglected. With time t, the balance is dx/dt = k[a(1−x)² − x]. Here a = 4S₀F/(kNₛ), where S₀ is the bare-surface reaction probability, F the SiD₄ flux and Nₛ the site density. The symbol ths denotes the steady coverage, written as (√(1+4a) − 1)/(√(1+4a) + 1).

At t = 0 the flux rises by the fraction q. A faulty model holds the supply constant afterwards, ignoring further site blocking. Its coverage at time t is named wrong; in that theorem, x is the steady coverage before the step.
-/

open Real

namespace RelaxationOfDeuteriumCoverageOnSi

/-- The coverage wrong = x + qx(1 − exp(−kt)) has time derivative (1 + q)kx − k·wrong. It thus satisfies the faulty balance, in which the supply stays at (1 + q)kx after the step. -/
theorem faulty_coverage_solves_constant_supply_balance (x k t q wrong : ℝ) (hx : 0 < x) (hk : 0 < k) (ht : 0 < t) (hq : 0 < q)
    (ewrong : wrong = x + q * x * (1 - exp ((-k) * t))) :
    deriv (fun t ↦ x + q * x * (1 - exp ((-k) * t))) t = (1 + q) * k * x - k * wrong := by
  subst ewrong
  have hder : HasDerivAt (fun t ↦ x + q * x * (1 - exp ((-k) * t))) _ t :=
    ((((hasDerivAt_id' _).const_mul (-k)).exp.const_sub 1).const_mul (q * x)).const_add x
  rw [hder.deriv]
  ring

/-- For a > 0, the coverage ths = (√(1 + 4a) − 1)/(√(1 + 4a) + 1) satisfies the steady-state condition a(1 − ths)² = ths: supply equals removal. -/
theorem closed_form_coverage_is_steady (a ths : ℝ) (ha : 0 < a) (eths : ths = (√(1 + 4 * a) - 1) / (√(1 + 4 * a) + 1)) :
    a * (1 - ths) ^ 2 = ths := by
  subst eths
  grind

/-- At the steady coverage ths, the derivative of the net rate k[a(1 − x)² − x] with respect to the coverage x is −k(1 + ths)/(1 − ths). -/
theorem balance_slope_at_steady_coverage (a k ths : ℝ) (ha : 0 < a) (hk : 0 < k) (hne : 1 - ths ≠ 0)
    (eths : ths = (√(1 + 4 * a) - 1) / (√(1 + 4 * a) + 1)) :
    deriv (fun x ↦ k * (a * (1 - x) ^ 2 - x)) ths = (-k) * (1 + ths) / (1 - ths) := by
  subst eths
  have hder : HasDerivAt (fun x ↦ k * (a * (1 - x) ^ 2 - x)) _ ((√(1 + 4 * a) - 1) / (√(1 + 4 * a) + 1)) :=
    (((((hasDerivAt_id' _).const_sub 1).fun_pow 2).const_mul a).fun_sub (hasDerivAt_id' _)).const_mul k
  rw [hder.deriv]
  grind

/-- At the steady coverage, the ratio (1 + ths)/(1 − ths) equals √(1 + 4a). -/
theorem steady_coverage_ratio_eq_sqrt (a ths : ℝ) (ha : 0 < a) (hne : 1 - ths ≠ 0)
    (eths : ths = (√(1 + 4 * a) - 1) / (√(1 + 4 * a) + 1)) :
    (1 + ths) / (1 - ths) = √(1 + 4 * a) := by
  subst eths
  field_simp
  ring

/-- If adsorption needs only one free site, so that the net rate is k[a(1 − x) − x], minus the derivative of this rate with respect to the coverage x is k(1 + a). -/
theorem one_site_balance_negative_slope (x a k : ℝ) (hx : 0 < x) (ha : 0 < a) (hk : 0 < k) :
    -deriv (fun x ↦ k * (a * (1 - x) - x)) x = k * (1 + a) := by
  have hder : HasDerivAt (fun x ↦ k * (a * (1 - x) - x)) _ x :=
    ((((hasDerivAt_id' _).const_sub 1).const_mul a).fun_sub (hasDerivAt_id' _)).const_mul k
  rw [hder.deriv]
  ring

end RelaxationOfDeuteriumCoverageOnSi
